import Mathlib

/-!
# Coulomb sum of a NaCl(001) monolayer: buckling and a charged cell

A NaCl(001) monolayer is modelled by point ions ±q with in-plane neighbour distance b. Its Coulomb energy per two-ion cell, in units U = q²/(4πε₀b), is summed over a square window of x × x cells. In units of b, the cell area is 2 and the window's half-side is L = x/√2.

Buckling lifts every Cl by w·b, so the cell dipole has in-plane part 1 and normal part w, in units qb. The energy omitted outside the window is approximated by the dipole factor w² − 1/2, times the exterior integral ∫d²R/R³ = 4√2/L, divided by twice the cell area.

Charging the flat layer gives Na the charge (1 + dd)q. The window sums of b/r from the central Na to the other Na ions and to the Cl ions are ga and gb; the Cl–Cl sum also equals ga.
-/

open Real

namespace CoulombSumOfANaclMonolayer

/-- For positive buckling w and window size x, the dipole-integral estimate of the energy omitted outside the window simplifies to −(1 − 2w²)/x, in units of U. -/
theorem buckled_layer_dipole_tail_estimate_eq (x w : ℝ) (hx : 0 < x) (hw : 0 < w) :
    (w ^ 2 - 1 / 2) * 4 * √2 / (2 * 2 * (x / √2)) = (-(1 - 2 * w ^ 2)) / x := by
  field_simp
  rw [Real.sq_sqrt (by positivity)]
  ring

/-- With Na carrying the charge (1 + dd)q, dd > 0, the charge-weighted window energy of like and unlike pairs equals (1 + dd) times the neutral window energy ga − gb, plus dd²·ga/2, in units of U. -/
theorem charged_window_energy_eq_scaled_neutral_plus_quadratic (dd ga gb : ℝ) (hdd : 0 < dd) (hga : 0 < ga) (hgb : 0 < gb) :
    ((1 + dd) ^ 2 + 1) / 2 * ga - (1 + dd) * gb = (1 + dd) * (ga - gb) + dd ^ 2 * ga / 2 := by
  ring

end CoulombSumOfANaclMonolayer
